import Mathlib

/-!
# Lowest point of an intersection seam with two tuning modes

Two diabatic electronic states have harmonic potentials with the same vibrational quanta and linear vibronic couplings. Two tuning modes, with dimensionless coordinates Q₁ and Q₂, shift the state energies; one coupling mode, held at zero displacement here, mixes the states. Half the diabatic energy difference, state 2 minus state 1, is then De + g1·Q₁ + g2·Q₂, and the seam is where it vanishes.

w1 and w2 are the vibrational quanta ħω of the tuning modes. For each mode, s1 and s2 are the mean of the two states' linear coupling constants, and g1 and g2 are half their difference, state 2 minus state 1. De is half the difference of the state energies at the origin, E₂ − E₁. The sums are Fs = g1·s1/w1 + g2·s2/w2 and Ds = g1²/w1 + g2²/w2. The lowest point of the seam has tuning coordinates (a1, a2), and the minimum of diabatic state 2 has (b1, b2).
-/

open Real

namespace LowestPointOfAnIntersectionSeam

/-- The tuning coordinates a1 and a2 given for the lowest seam point satisfy the seam condition: the two diabatic energies are equal there. -/
theorem diabatic_energies_equal_at_seam_minimum (w1 w2 s1 s2 g1 g2 De Ds Fs a1 a2 : ℝ) (hw1 : 0 < w1) (hw2 : 0 < w2) (hne : w1 * Ds ≠ 0)
    (hne1 : w2 * Ds ≠ 0) (eDs : Ds = g1 ^ 2 / w1 + g2 ^ 2 / w2)
    (eFs : Fs = g1 * s1 / w1 + g2 * s2 / w2)
    (ea1 : a1 = (-s1) / w1 - (De - Fs) * g1 / (w1 * Ds))
    (ea2 : a2 = (-s2) / w2 - (De - Fs) * g2 / (w2 * Ds)) :
    g1 * a1 + g2 * a2 = -De := by
  subst ea2 ea1 eFs eDs
  grind

/-- At the minimum of diabatic state 2, half the diabatic energy difference, state 2 minus state 1, equals De − Fs − Ds. -/
theorem half_difference_at_state_two_minimum (w1 w2 s1 s2 g1 g2 De Ds Fs b1 b2 : ℝ) (hw1 : 0 < w1) (hw2 : 0 < w2)
    (eDs : Ds = g1 ^ 2 / w1 + g2 ^ 2 / w2) (eFs : Fs = g1 * s1 / w1 + g2 * s2 / w2)
    (eb1 : b1 = (-(s1 + g1)) / w1) (eb2 : b2 = (-(s2 + g2)) / w2) :
    De + g1 * b1 + g2 * b2 = De - Fs - Ds := by
  subst eb2 eb1 eFs eDs
  ring

end LowestPointOfAnIntersectionSeam
